import Mathlib

/-!
# Sensitivity of the body coefficient and threshold inferred from two written cell levels

An n-channel access transistor writes a high level into a storage capacitor. The cell, at voltage V, acts as the source; the body is held at −b. The threshold is VT0 + γ(√(q+b+V) − √q), where q is the assumed surface potential. Two writes, with wordline levels P and Q, end by cutoff (wordline level minus cell level equals the threshold) at the cell readings x and y, respectively. Put ua = √(q+b+x) and ub = √(q+b+y). Solving the two cutoff conditions gives the inferred body coefficient γ as gs = (Q−y−P+x)/(ub−ua), and the inferred zero-bias threshold VT0 as P−x−gs(ua−√q). The inputs x, y, q, b, P, Q are positive, and ua ≠ ub. Each derivative is taken with respect to one input, with the others fixed.
-/

open Real

namespace SensitivityOfTheBodyCoefficientAnd

/-- The derivative of the inferred body coefficient with respect to the first cell reading x is (1 + gs/(2ua))/(ub − ua). -/
theorem body_coefficient_deriv_first_reading (x y q b P Q ua ub gs : ℝ) (hx : 0 < x) (hy : 0 < y) (hq : 0 < q) (hb : 0 < b)
    (hP : 0 < P) (hQ : 0 < Q) (hne : ub - ua ≠ 0) (hne1 : √(q + b + y) - √(q + b + x) ≠ 0)
    (eua : ua = √(q + b + x)) (eub : ub = √(q + b + y))
    (egs : gs = (Q - y - P + x) / (ub - ua)) :
    deriv (fun x ↦ (Q - y - P + x) / (√(q + b + y) - √(q + b + x))) x = (1 + gs / (2 * ua)) / (ub - ua) := by
  subst egs eub eua
  have hder : HasDerivAt (fun x ↦ (Q - y - P + x) / (√(q + b + y) - √(q + b + x))) _ x :=
    ((hasDerivAt_id' _).const_add (Q - y - P)).fun_div ((((hasDerivAt_id' _).const_add (q + b)).sqrt (by positivity)).const_sub (√(q + b + y))) hne1
  rw [hder.deriv]
  field_simp
  ring

/-- The derivative of the inferred body coefficient with respect to the second cell reading y is −(1 + gs/(2ub))/(ub − ua). -/
theorem body_coefficient_deriv_second_reading (x y q b P Q ua ub gs : ℝ) (hx : 0 < x) (hy : 0 < y) (hq : 0 < q) (hb : 0 < b)
    (hP : 0 < P) (hQ : 0 < Q) (hne : ub - ua ≠ 0) (hne1 : √(q + b + y) - √(q + b + x) ≠ 0)
    (eua : ua = √(q + b + x)) (eub : ub = √(q + b + y))
    (egs : gs = (Q - y - P + x) / (ub - ua)) :
    deriv (fun y ↦ (Q - y - P + x) / (√(q + b + y) - √(q + b + x))) y = (-(1 + gs / (2 * ub))) / (ub - ua) := by
  subst egs eub eua
  have hder : HasDerivAt (fun y ↦ (Q - y - P + x) / (√(q + b + y) - √(q + b + x))) _ y :=
    ((((hasDerivAt_id' _).const_sub Q).sub_const P).add_const x).fun_div ((((hasDerivAt_id' _).const_add (q + b)).sqrt (by positivity)).sub_const (√(q + b + x))) hne1
  rw [hder.deriv]
  field_simp
  ring

/-- The derivative of the inferred zero-bias threshold with respect to the first cell reading x is −(ub − √q)(1 + gs/(2ua))/(ub − ua). -/
theorem zero_bias_threshold_deriv_first_reading (x y q b P Q ua ub gs : ℝ) (hx : 0 < x) (hy : 0 < y) (hq : 0 < q) (hb : 0 < b)
    (hP : 0 < P) (hQ : 0 < Q) (hne : ub - ua ≠ 0) (hne1 : √(q + b + y) - √(q + b + x) ≠ 0)
    (eua : ua = √(q + b + x)) (eub : ub = √(q + b + y))
    (egs : gs = (Q - y - P + x) / (ub - ua)) :
    deriv (fun x ↦ P - x - (Q - y - P + x) / (√(q + b + y) - √(q + b + x)) * (√(q + b + x) - √q)) x = (-(ub - √q)) * (1 + gs / (2 * ua)) / (ub - ua) := by
  subst egs eub eua
  have hder : HasDerivAt (fun x ↦ P - x - (Q - y - P + x) / (√(q + b + y) - √(q + b + x)) * (√(q + b + x) - √q)) _ x :=
    ((hasDerivAt_id' _).const_sub P).fun_sub ((((hasDerivAt_id' _).const_add (Q - y - P)).fun_div ((((hasDerivAt_id' _).const_add (q + b)).sqrt (by positivity)).const_sub (√(q + b + y))) hne1).fun_mul ((((hasDerivAt_id' _).const_add (q + b)).sqrt (by positivity)).sub_const (√q)))
  rw [hder.deriv]
  field_simp
  ring

/-- The derivative of the inferred zero-bias threshold with respect to the second cell reading y is (ua − √q)(1 + gs/(2ub))/(ub − ua). -/
theorem zero_bias_threshold_deriv_second_reading (x y q b P Q ua ub gs : ℝ) (hx : 0 < x) (hy : 0 < y) (hq : 0 < q) (hb : 0 < b)
    (hP : 0 < P) (hQ : 0 < Q) (hne : ub - ua ≠ 0) (hne1 : √(q + b + y) - √(q + b + x) ≠ 0)
    (eua : ua = √(q + b + x)) (eub : ub = √(q + b + y))
    (egs : gs = (Q - y - P + x) / (ub - ua)) :
    deriv (fun y ↦ P - x - (Q - y - P + x) / (√(q + b + y) - √(q + b + x)) * (√(q + b + x) - √q)) y = (ua - √q) * (1 + gs / (2 * ub)) / (ub - ua) := by
  subst egs eub eua
  have hder : HasDerivAt (fun y ↦ P - x - (Q - y - P + x) / (√(q + b + y) - √(q + b + x)) * (√(q + b + x) - √q)) _ y :=
    ((((((hasDerivAt_id' _).const_sub Q).sub_const P).add_const x).fun_div ((((hasDerivAt_id' _).const_add (q + b)).sqrt (by positivity)).sub_const (√(q + b + x))) hne1).mul_const (√(q + b + x) - √q)).const_sub (P - x)
  rw [hder.deriv]
  field_simp
  ring

/-- At fixed readings, the derivative of the inferred body coefficient with respect to the assumed surface potential q is gs/(2·ua·ub). -/
theorem body_coefficient_deriv_surface_potential (x y q b P Q ua ub gs : ℝ) (hx : 0 < x) (hy : 0 < y) (hq : 0 < q) (hb : 0 < b)
    (hP : 0 < P) (hQ : 0 < Q) (hne : ub - ua ≠ 0) (hne1 : √(q + b + y) - √(q + b + x) ≠ 0)
    (eua : ua = √(q + b + x)) (eub : ub = √(q + b + y))
    (egs : gs = (Q - y - P + x) / (ub - ua)) :
    deriv (fun q ↦ (Q - y - P + x) / (√(q + b + y) - √(q + b + x))) q = gs / (2 * ua * ub) := by
  subst egs eub eua
  have hder : HasDerivAt (fun q ↦ (Q - y - P + x) / (√(q + b + y) - √(q + b + x))) _ q :=
    (hasDerivAt_const _ (Q - y - P + x)).fun_div (((((hasDerivAt_id' _).add_const b).add_const y).sqrt (by positivity)).fun_sub ((((hasDerivAt_id' _).add_const b).add_const x).sqrt (by positivity))) hne1
  rw [hder.deriv]
  field_simp
  ring

/-- At fixed readings, the derivative of the inferred zero-bias threshold with respect to the assumed surface potential q is gs(ua − √q)(ub − √q)/(2·ua·ub·√q). -/
theorem zero_bias_threshold_deriv_surface_potential (x y q b P Q ua ub gs : ℝ) (hx : 0 < x) (hy : 0 < y) (hq : 0 < q) (hb : 0 < b)
    (hP : 0 < P) (hQ : 0 < Q) (hne : ub - ua ≠ 0) (hne1 : √(q + b + y) - √(q + b + x) ≠ 0)
    (eua : ua = √(q + b + x)) (eub : ub = √(q + b + y))
    (egs : gs = (Q - y - P + x) / (ub - ua)) :
    deriv (fun q ↦ P - x - (Q - y - P + x) / (√(q + b + y) - √(q + b + x)) * (√(q + b + x) - √q)) q = gs * (ua - √q) * (ub - √q) / (2 * ua * ub * √q) := by
  subst egs eub eua
  have hder : HasDerivAt (fun q ↦ P - x - (Q - y - P + x) / (√(q + b + y) - √(q + b + x)) * (√(q + b + x) - √q)) _ q :=
    (((hasDerivAt_const _ (Q - y - P + x)).fun_div (((((hasDerivAt_id' _).add_const b).add_const y).sqrt (by positivity)).fun_sub ((((hasDerivAt_id' _).add_const b).add_const x).sqrt (by positivity))) hne1).fun_mul (((((hasDerivAt_id' _).add_const b).add_const x).sqrt (by positivity)).fun_sub ((hasDerivAt_id' _).sqrt (by positivity)))).const_sub (P - x)
  rw [hder.deriv]
  field_simp
  ring

end SensitivityOfTheBodyCoefficientAnd
